import Mathlib

/-!
# Dead-time errors in a half-bridge leg: cost asymmetry and sensitivities

A half-bridge leg switches a constant load current jl from a supply voltage vb. Each of its two devices has constant output capacitance cs and a body diode with constant drop vs and no stored charge; the channels switch instantly and without voltage drop. Turn-on at the ideal dead time 2·cs·vb/jl finds the node at zero voltage. A deviation dd from it costs the energy jl²·dd²/(4·cs) if early and jl·vs·dd − cs·vs² if late, for 2·cs·vs/jl ≤ dd ≤ 2·cs·vb/jl.

The capacitance is inferred from the energies per cycle y1 and y2, read at the programmed dead times t1 and t2, both early and with the same baseline loss. The actual dead times are longer by a common offset off. Cz is the capacitance inferred for zero offset, and Df = vb·jl·(t2 − t1) − (y1 − y2).
-/

open Real

namespace DeadTimeErrorsInAHalf

/-- The early cost minus the late cost for the same deviation equals the capacitance times the square of a voltage difference. That difference is the node voltage left at early turn-on minus the diode drop. -/
theorem early_cost_sub_late_cost_eq_capacitance_mul_sq (jl cs vs dd : ℝ) (hjl : 0 < jl) (hcs : 0 < cs) (hvs : 0 < vs) (hdd : 0 < dd) :
    jl ^ 2 * dd ^ 2 / (4 * cs) - (jl * vs * dd - cs * vs ^ 2) = cs * (jl * dd / (2 * cs) - vs) ^ 2 := by
  field_simp
  ring

/-- The derivative of the inferred capacitance with respect to the first energy reading, at zero offset, is Cz/Df. -/
theorem deriv_inferred_capacitance_wrt_first_energy (vb jl t1 t2 y1 y2 Cz Df : ℝ) (hvb : 0 < vb) (hjl : 0 < jl) (ht1 : 0 < t1) (ht2 : 0 < t2)
    (hy1 : 0 < y1) (hy2 : 0 < y2) (hne : 4 * (vb * jl * (t2 - t1) - (y1 - y2)) ≠ 0)
    (hne1 : Df ≠ 0)
    (eCz : Cz = jl ^ 2 * ((t2 + 0) ^ 2 - (t1 + 0) ^ 2) / (4 * (vb * jl * (t2 - t1) - (y1 - y2))))
    (eDf : Df = vb * jl * (t2 - t1) - (y1 - y2)) :
    deriv (fun y1 ↦ jl ^ 2 * ((t2 + 0) ^ 2 - (t1 + 0) ^ 2) / (4 * (vb * jl * (t2 - t1) - (y1 - y2)))) y1 = Cz / Df := by
  subst eDf eCz
  have hder : HasDerivAt (fun y1 ↦ jl ^ 2 * ((t2 + 0) ^ 2 - (t1 + 0) ^ 2) / (4 * (vb * jl * (t2 - t1) - (y1 - y2)))) _ y1 :=
    (hasDerivAt_const _ (jl ^ 2 * ((t2 + 0) ^ 2 - (t1 + 0) ^ 2))).fun_div ((((hasDerivAt_id' _).sub_const y2).const_sub (vb * jl * (t2 - t1))).const_mul 4) hne
  rw [hder.deriv]
  field_simp
  ring

/-- The best programmed dead time is the inferred ideal dead time minus the offset. Its derivative with respect to the offset, at zero offset, is twice the inferred ideal dead time divided by t1 + t2, minus one. -/
theorem deriv_best_programmed_dead_time_wrt_offset (vb jl t1 t2 y1 y2 Cz : ℝ) (hvb : 0 < vb) (hjl : 0 < jl) (ht1 : 0 < t1) (ht2 : 0 < t2)
    (hy1 : 0 < y1) (hy2 : 0 < y2) (hne : 4 * (vb * jl * (t2 - t1) - (y1 - y2)) ≠ 0)
    (eCz : Cz = jl ^ 2 * ((t2 + 0) ^ 2 - (t1 + 0) ^ 2) / (4 * (vb * jl * (t2 - t1) - (y1 - y2)))) :
    deriv (fun off ↦ 2 * (jl ^ 2 * ((t2 + off) ^ 2 - (t1 + off) ^ 2) / (4 * (vb * jl * (t2 - t1) - (y1 - y2)))) * vb / jl - off) 0 = 2 * (2 * Cz * vb / jl) / (t1 + t2) - 1 := by
  subst eCz
  have hder : HasDerivAt (fun off ↦ 2 * (jl ^ 2 * ((t2 + off) ^ 2 - (t1 + off) ^ 2) / (4 * (vb * jl * (t2 - t1) - (y1 - y2)))) * vb / jl - off) _ 0 :=
    (((((((((hasDerivAt_id' _).const_add t2).fun_pow 2).fun_sub (((hasDerivAt_id' _).const_add t1).fun_pow 2)).const_mul (jl ^ 2)).div_const (4 * (vb * jl * (t2 - t1) - (y1 - y2)))).const_mul 2).mul_const vb).div_const jl).fun_sub (hasDerivAt_id' _)
  rw [hder.deriv]
  field_simp
  ring

/-- The derivative of the early cost minus the late cost with respect to the capacitance is the square of the diode drop minus the square of the node voltage left at early turn-on. -/
theorem deriv_cost_difference_wrt_capacitance (jl cs vs dd : ℝ) (hjl : 0 < jl) (hcs : 0 < cs) (hvs : 0 < vs) (hdd : 0 < dd) :
    deriv (fun cs ↦ jl ^ 2 * dd ^ 2 / (4 * cs) - jl * vs * dd + cs * vs ^ 2) cs = vs ^ 2 - (jl * dd / (2 * cs)) ^ 2 := by
  have hder : HasDerivAt (fun cs ↦ jl ^ 2 * dd ^ 2 / (4 * cs) - jl * vs * dd + cs * vs ^ 2) _ cs :=
    (((hasDerivAt_const _ (jl ^ 2 * dd ^ 2)).fun_div ((hasDerivAt_id' _).const_mul 4) (by positivity)).sub_const (jl * vs * dd)).fun_add ((hasDerivAt_id' _).mul_const (vs ^ 2))
  rw [hder.deriv]
  ring

/-- The derivative of the early cost minus the late cost with respect to the diode drop is −2 times the capacitance times a voltage difference. That difference is the node voltage left at early turn-on minus the diode drop. -/
theorem deriv_cost_difference_wrt_diode_drop (jl cs vs dd : ℝ) (hjl : 0 < jl) (hcs : 0 < cs) (hvs : 0 < vs) (hdd : 0 < dd) :
    deriv (fun vs ↦ jl ^ 2 * dd ^ 2 / (4 * cs) - jl * vs * dd + cs * vs ^ 2) vs = (-2) * cs * (jl * dd / (2 * cs) - vs) := by
  have hder : HasDerivAt (fun vs ↦ jl ^ 2 * dd ^ 2 / (4 * cs) - jl * vs * dd + cs * vs ^ 2) _ vs :=
    ((((hasDerivAt_id' _).const_mul jl).mul_const dd).const_sub (jl ^ 2 * dd ^ 2 / (4 * cs))).fun_add (((hasDerivAt_id' _).fun_pow 2).const_mul cs)
  rw [hder.deriv]
  field_simp
  ring

end DeadTimeErrorsInAHalf
